import Mathlib

/-!
# Exit coverage of a moving substrate in a depleting co-flow of precursor

A substrate moves at speed U through a zone of length L. Precursor gas moves in the same direction in steady plug flow, by convection alone, with constant volume flow F per width. Precursor of concentration c is lost only by irreversible uptake on the substrate, with flux kc(1−u) and constant k. The coverage u is the uptake per area divided by its saturation value Nₛ. At the entrance, u = 0 and c = c₀.

The gas and surface balances give c = c₀(1−a·u), where a = NₛU/(Fc₀) is the ratio of incoming uptake capacity to precursor feed. The exit coverage qs depends on the dimensionless zone length z = kc₀L/(NₛU) through the coverage equation d(qs)/dz = (1−a·qs)(1−qs). Separating variables gives z as the integral of 1/((1−a·u)(1−u)) over u from 0 to qs.
-/

open Real

namespace ExitCoverageOfAMovingSubstrate

/-- For positive a and u with a ≠ 1, u ≠ 1 and a·u ≠ 1, the integrand 1/((1−a·u)(1−u)) of the zone length equals [1/(1−u) − a/(1−a·u)]/(1−a). -/
theorem length_integrand_partial_fractions (a u : ℝ) (ha : 0 < a) (hu : 0 < u) (hne : (1 - a * u) * (1 - u) ≠ 0) (hne1 : 1 - a ≠ 0)
    (hne2 : 1 - u ≠ 0) (hne3 : 1 - a * u ≠ 0) :
    1 / ((1 - a * u) * (1 - u)) = (1 / (1 - u) - a / (1 - a * u)) / (1 - a) := by
  field_simp
  ring

/-- For positive coverage u ≠ 1, the derivative of u/(1−u) with respect to u is 1/(1−u)², the integrand of the zone length at a = 1. -/
theorem length_integrand_antiderivative_for_balanced_feed (u : ℝ) (hu : 0 < u) (hne : 1 - u ≠ 0) (hne1 : (1 - u) ^ 2 ≠ 0) :
    deriv (fun u ↦ u / (1 - u)) u = 1 / (1 - u) ^ 2 := by
  have hder : HasDerivAt (fun u ↦ u / (1 - u)) _ u :=
    (hasDerivAt_id' _).fun_div ((hasDerivAt_id' _).const_sub 1) hne
  rw [hder.deriv]
  ring

/-- For positive a and z, the exit coverage qs = (1 − exp((1−a)z))/(a − exp((1−a)z)) satisfies d(qs)/dz = (1−a·qs)(1−qs) wherever its denominator is nonzero. -/
theorem exit_coverage_formula_solves_coverage_equation (a z qs : ℝ) (ha : 0 < a) (hz : 0 < z) (hne : a - exp ((1 - a) * z) ≠ 0)
    (eqs : qs = (1 - exp ((1 - a) * z)) / (a - exp ((1 - a) * z))) :
    deriv (fun z ↦ (1 - exp ((1 - a) * z)) / (a - exp ((1 - a) * z))) z = (1 - a * qs) * (1 - qs) := by
  subst eqs
  have hder : HasDerivAt (fun z ↦ (1 - exp ((1 - a) * z)) / (a - exp ((1 - a) * z))) _ z :=
    (((hasDerivAt_id' _).const_mul (1 - a)).exp.const_sub 1).fun_div (((hasDerivAt_id' _).const_mul (1 - a)).exp.const_sub a) hne
  rw [hder.deriv]
  field_simp
  ring

/-- For positive a ≠ 1, the exit coverage (1 − exp((1−a)z))/(a − exp((1−a)z)) is zero at zone length z = 0. -/
theorem exit_coverage_formula_vanishes_at_zero_length (a : ℝ) (ha : 0 < a) (hne : a - exp ((1 - a) * 0) ≠ 0) :
    (1 - exp ((1 - a) * 0)) / (a - exp ((1 - a) * 0)) = 0 := by
  norm_num

end ExitCoverageOfAMovingSubstrate
